import Mathlib

/-!
# Sample covariance of threshold voltages in matched FinFET pairs

Two adjacent, identically drawn FinFETs are measured at each of n sites on a wafer. Each threshold voltage is a mean plus a global part shared by the pair and a local part of its own. All these parts are Gaussian with zero mean, independent of one another and from pair to pair. For one pair, a and b are the deviations of the two threshold voltages from their respective sample means, here both taken as positive. The variance of the global part is g, and w is the variance of the local part, the same for both devices; both variances are positive. The sample covariance of the two threshold voltages is formed with the divisor n − 1.
-/

open Real

namespace SampleCovarianceOfThresholdVoltagesIn

/-- The product of the two threshold-voltage deviations of a pair equals a quarter of the difference between the square of their sum and the square of their difference. -/
theorem deviation_product_from_sum_and_difference (a b : ℝ) (ha : 0 < a) (hb : 0 < b) :
    ((a + b) ^ 2 - (a - b) ^ 2) / 4 = a * b := by
  ring

/-- Two expressions for n − 1 times the variance of the sample covariance are equal: the one built from the variances 4g + 2w of the pair sum and 2w of the pair difference, and the compact form (g + w)² + g². -/
theorem sample_covariance_variance_numerator (g w : ℝ) (hg : 0 < g) (hw : 0 < w) :
    (2 * (4 * g + 2 * w) ^ 2 + 2 * (2 * w) ^ 2) / 16 = (g + w) ^ 2 + g ^ 2 := by
  ring

end SampleCovarianceOfThresholdVoltagesIn
